import Mathlib

/-!
# The Bohr–Lindhard criterion for a classical ion–atom deflection

An ion passes an atom with reduced mass μ and relative speed v; Θ(p) is the classical centre-of-mass deflection at impact parameter p. The premises are the impulse approximation (small angles), a real Gaussian incoming packet, and Θ linear across the packet.

L = ħ/(μv) is the reduced wavelength, s the packet's root-mean-square transverse width, G = |dΘ/dp|, and t = Θ. The variance of the outgoing direction, taken as given, is L²/(4s²) + G²s²: diffraction plus the spread of classical angles. Its minimum is LG, at the best width, where s² = L/(2G). The Bohr–Lindhard criterion calls the deflection classical when Q = Θ²/(LG) ≫ 1.

For the unscreened repulsive Coulomb potential A/r, Θ = bb/p, where bb = 2A/(μv²) is the collision diameter, the distance at which the potential equals the energy of relative motion.
-/

open Real

namespace TheBohrLindhardCriterionForA

/-- For positive s, L and G, the angular variance L²/(4s²) + G²s² equals the square (L/(2s) − Gs)² plus LG. -/
theorem angular_variance_completed_square (s L G : ℝ) (hs : 0 < s) (hL : 0 < L) (hG : 0 < G) :
    L ^ 2 / (4 * s ^ 2) + G ^ 2 * s ^ 2 = (L / (2 * s) - G * s) ^ 2 + L * G := by
  field_simp
  ring

/-- With ℓ = t/G the length over which the deflection changes and Q = t²/(LG), the quotient ℓ²/(2Q) equals L/(2G), the square of the best packet width. -/
theorem best_width_sq_from_deflection_length_and_criterion_ratio (L G t : ℝ) (hL : 0 < L) (hG : 0 < G) (ht : 0 < t) :
    (t / G) ^ 2 / (2 * t ^ 2 / (L * G)) = L / (2 * G) := by
  field_simp

/-- For the unscreened Coulomb deflection Θ = bb/p, the ratio Q = Θ²/(−L dΘ/dp) equals bb/L, the collision diameter over the reduced wavelength, independent of the impact parameter p > 0. -/
theorem unscreened_criterion_ratio_eq_diameter_over_wavelength (L p bb : ℝ) (hL : 0 < L) (hp : 0 < p) (hbb : 0 < bb)
    (hne : (-L) * deriv (fun p ↦ bb / p) p ≠ 0) :
    (bb / p) ^ 2 / ((-L) * deriv (fun p ↦ bb / p) p) = bb / L := by
  have hder : HasDerivAt (fun p ↦ bb / p) _ p :=
    (hasDerivAt_const _ bb).fun_div (hasDerivAt_id' _) (by positivity)
  rw [hder.deriv]
  grind

end TheBohrLindhardCriterionForA
